import Mathlib

/-!
# Particle number, Green's function and self-energy of the Hubbard atom

The Hubbard atom is a single orbital for electrons of both spins, with repulsion u > 0 between two electrons. At chemical potential mu, measured from the orbital energy, its grand-canonical levels are 0, −mu (twice) and u − 2·mu. With inverse temperature b = 1/(k_B T), zg is the grand partition function, and (1/b) ∂ ln zg/∂mu is the mean electron number.

For 0 < mu < u, no magnetic field and T → 0, the Green's function gz of one spin has two poles of weight 1/2, at z = 0 and z = u; this form is taken as a premise. Here z is the frequency measured from the chemical potential, plus mu (ħ = 1), and is taken real and positive. The self-energy sigz is defined by Dyson's equation, sigz = z − 1/gz.
-/

open Real

namespace ParticleNumberGreenSFunctionAnd

/-- For the partition function zg = 1 + 2·exp(b·mu) + exp(b·(2·mu − u)) with positive u, mu and b, the mean electron number (1/b) ∂ ln zg/∂mu equals 1 + (exp(b·(2·mu − u)) − 1)/zg. -/
theorem mean_electron_number_from_partition_function (u mu b zg : ℝ) (hu : 0 < u) (hmu : 0 < mu) (hb : 0 < b)
    (ezg : zg = 1 + 2 * exp (b * mu) + exp (b * (2 * mu - u))) :
    deriv (fun mu ↦ log (1 + 2 * exp (b * mu) + exp (b * (2 * mu - u)))) mu / b = 1 + (exp (b * (2 * mu - u)) - 1) / zg := by
  subst ezg
  have hder : HasDerivAt (fun mu ↦ log (1 + 2 * exp (b * mu) + exp (b * (2 * mu - u)))) _ mu :=
    (((((hasDerivAt_id' _).const_mul b).exp.const_mul 2).const_add 1).fun_add ((((hasDerivAt_id' _).const_mul 2).sub_const u).const_mul b).exp).log (by positivity)
  rw [hder.deriv]
  field_simp
  ring

/-- For z > 0 with z ≠ u, the two-pole Green's function (1/2)/z + (1/2)/(z − u) equals the single fraction (z − u/2)/(z·(z − u)). -/
theorem green_function_factored_form (u z gz : ℝ) (hu : 0 < u) (hz : 0 < z) (hne : z - u ≠ 0) (hne1 : z * (z - u) ≠ 0)
    (egz : gz = 1 / 2 / z + 1 / 2 / (z - u)) :
    gz = (z - u / 2) / (z * (z - u)) := by
  subst egz
  field_simp
  ring

/-- For z > 0 with z ≠ u and z ≠ u/2, the self-energy z − 1/gz of the two-pole Green's function equals u/2 + (u²/4)/(z − u/2): a constant u/2 plus a pole of weight u²/4 at z = u/2. -/
theorem self_energy_eq_constant_plus_pole (u z gz sigz : ℝ) (hu : 0 < u) (hz : 0 < z) (hne : z - u ≠ 0) (hne1 : gz ≠ 0)
    (hne2 : z - u / 2 ≠ 0) (egz : gz = 1 / 2 / z + 1 / 2 / (z - u))
    (esigz : sigz = z - 1 / gz) :
    sigz = u / 2 + u ^ 2 / 4 / (z - u / 2) := by
  subst esigz egz
  grind

end ParticleNumberGreenSFunctionAnd
